import Mathlib

/-!
# Dimensional reduction in the Hartree model: fluctuation integrands and the local correlation-length exponent

The Hartree model with potential rφ²/2 + uφ⁴/24, u > 0, has inverse correlation length m = 1/ξ (dimensionless units). Two cases are compared: five dimensions at zero temperature with a zero-mean Gaussian random field of correlator Δδ(x−y), and the pure three-dimensional model at temperature T = Δ/(4π).

Self-consistency gives m² = tau + uD/2, where tau = r − r_c > 0 is the distance from the critical point and D = ⟨φ²⟩(m) − ⟨φ²⟩(0). D is an integral over the wavenumber k from 0 to ∞, with prefactor Δ/(12π³) or T/(2π²), respectively. With the values of these integrals taken as given, both cases obey m² + gs·m = tau, where gs = uΔ/(32π²). Its positive root is ms. The local exponent is ν_eff = −d(ln ξ)/d(ln tau) = (tau/ms)·d(ms)/d(tau).
-/

open Real

namespace DimensionalReductionInTheHartreeModel

/-- For k > 0 and m > 0, the integrand of D in the five-dimensional random-field model, k⁴[1/(k² + m²)² − 1/k⁴], equals −(2m²k² + m⁴)/(k² + m²)². -/
theorem random_field_five_dim_integrand_eq (k m : ℝ) (hk : 0 < k) (hm : 0 < m) :
    k ^ 4 * (1 / (k ^ 2 + m ^ 2) ^ 2 - 1 / k ^ 4) = (-(2 * m ^ 2 * k ^ 2 + m ^ 4)) / (k ^ 2 + m ^ 2) ^ 2 := by
  field_simp
  ring

/-- For k > 0 and m > 0, the integrand of D in the pure three-dimensional model, k²[1/(k² + m²) − 1/k²], equals −m²/(k² + m²). -/
theorem pure_three_dim_integrand_eq (k m : ℝ) (hk : 0 < k) (hm : 0 < m) :
    k ^ 2 * (1 / (k ^ 2 + m ^ 2) - 1 / k ^ 2) = (-m ^ 2) / (k ^ 2 + m ^ 2) := by
  field_simp
  ring

/-- For tau > 0 and gs > 0, let the inverse correlation length be ms = (√(gs² + 4·tau) − gs)/2, with ms and 2·ms + gs nonzero. The local exponent (tau/ms)·d(ms)/d(tau), taken at fixed gs, equals (ms + gs)/(2·ms + gs). -/
theorem local_correlation_length_exponent_eq (tau gs ms : ℝ) (htau : 0 < tau) (hgs : 0 < gs) (hne : ms ≠ 0) (hne1 : 2 * ms + gs ≠ 0)
    (ems : ms = (√(gs ^ 2 + 4 * tau) - gs) / 2) :
    tau * deriv (fun tau ↦ (√(gs ^ 2 + 4 * tau) - gs) / 2) tau / ms = (ms + gs) / (2 * ms + gs) := by
  subst ems
  have hder : HasDerivAt (fun tau ↦ (√(gs ^ 2 + 4 * tau) - gs) / 2) _ tau :=
    (((((hasDerivAt_id' _).const_mul 4).const_add (gs ^ 2)).sqrt (by positivity)).sub_const gs).div_const 2
  rw [hder.deriv]
  grind

end DimensionalReductionInTheHartreeModel
